import Mathlib

/-!
# Dopant diffusion through a gate oxide into silicon that is an imperfect sink

A dopant diffuses with constant diffusivity Dₒ through an initially clean oxide, 0 < x < X. From t = 0 a source holds concentration C₀ at x = 0. Beyond X lies semi-infinite, initially clean silicon with constant diffusivity Dₛ. The stationary interface stores no dopant, and its silicon-side concentration is m times its oxide-side concentration.

Laplace transforms are taken in θ = Dₒt/X², and u is the square root of the Laplace variable p. The parameter ep is ε = (1/m)√(Dₒ/Dₛ); ep = 0 is the perfect sink.

With y = x/X, the transformed oxide concentration, in units of C₀, is
(ep·cosh[u(1−y)] + sinh[u(1−y)])/(u²(sinh u + ep·cosh u)).
The transformed transmitted dose per unit area, in units of C₀X, is
1/(u³(sinh u + ep·cosh u)).
These two expressions are taken as given.
-/

open Real

namespace DopantDiffusionThroughAGateOxide

/-- For u > 0 and ep > 0, the transformed oxide concentration at the source, y = 0, equals 1/u² = 1/p, as the constant source requires. -/
theorem transformed_concentration_meets_source_condition (u ep : ℝ) (hu : 0 < u) (hep : 0 < ep) :
    (ep * cosh (u * (1 - 0)) + sinh (u * (1 - 0))) / (u ^ 2 * (sinh u + ep * cosh u)) = 1 / u ^ 2 := by
  field_simp
  ring

/-- For u > 0, the derivative of the transformed dose with respect to ep at the perfect sink, ep = 0, is −cosh u/(u³ sinh² u). -/
theorem transformed_dose_derivative_at_perfect_sink (u : ℝ) (hu : 0 < u) (hne : u ^ 3 * (sinh u + 0 * cosh u) ≠ 0) :
    deriv (fun ep ↦ 1 / (u ^ 3 * (sinh u + ep * cosh u))) 0 = (-cosh u) / (u ^ 3 * (sinh u) ^ 2) := by
  have hder : HasDerivAt (fun ep ↦ 1 / (u ^ 3 * (sinh u + ep * cosh u))) _ 0 :=
    (hasDerivAt_const _ 1).fun_div ((((hasDerivAt_id' _).mul_const (cosh u)).const_add (sinh u)).const_mul (u ^ 3)) (by positivity)
  rw [hder.deriv]
  field_simp
  ring

end DopantDiffusionThroughAGateOxide
